import Mathlib

/-!
# Effective quantum numbers of a frozen-planet series in Li⁺

In the frozen-planet orbit of Li⁺, both electrons move collinearly on one side of the nucleus. The orbit is assumed stable, and the semiclassical rule at zero angular momentum is taken as given: E = −s²/N², with s constant and effective quantum number

N = n + μ/4 + (l + 1/2)γ_r + (2k + 1)γ_b.

The labels n, l, k count motion along the orbit, radial vibration and bending; μ is the Maslov index.

In the theorems, bt is μ/4; ga and gc are γ_r and γ_b, the radial and bending stability angles divided by 2π; n0, ls, ks are values of n, l, k; and Ms is a difference in n. All these are taken positive. P1, P2, P3, P4, P5 are the values of N for five lines with labels (n, l, k) = (n0, 0, 0), (n0+Ms, 0, 0), (n0, 1, 0), (n0, 0, 1), (n0+Ms/2, 1, 1).
-/

open Real

namespace EffectiveQuantumNumbersOfAFrozen

/-- The simultaneous replacement γ_r → γ_r + 1, n → n − l, μ → μ − 2 leaves the effective quantum number N unchanged. -/
theorem effective_quantum_number_invariant_under_radial_branch_shift (ga gc bt n0 ls ks : ℝ) (hga : 0 < ga) (hgc : 0 < gc) (hbt : 0 < bt) (hn0 : 0 < n0)
    (hls : 0 < ls) (hks : 0 < ks) :
    n0 - ls + (4 * bt - 2) / 4 + (ls + 1 / 2) * (ga + 1) + (2 * ks + 1) * gc = n0 + bt + (ls + 1 / 2) * ga + (2 * ks + 1) * gc := by
  ring

/-- The effective quantum numbers of the five lines satisfy P5 + (3/2)·P1 = P2/2 + P3 + P4, where the fifth line has l = k = 1 and its label n lies midway between those of the first two. -/
theorem five_line_effective_quantum_number_sum_rule (ga gc bt n0 Ms P1 P2 P3 P4 P5 : ℝ) (hga : 0 < ga) (hgc : 0 < gc) (hbt : 0 < bt)
    (hn0 : 0 < n0) (hMs : 0 < Ms) (eP1 : P1 = n0 + bt + ga / 2 + gc)
    (eP2 : P2 = n0 + Ms + bt + ga / 2 + gc) (eP3 : P3 = n0 + bt + 3 * ga / 2 + gc)
    (eP4 : P4 = n0 + bt + ga / 2 + 3 * gc)
    (eP5 : P5 = n0 + Ms / 2 + bt + 3 * ga / 2 + 3 * gc) :
    P5 + 3 * P1 / 2 = P2 / 2 + P3 + P4 := by
  subst eP5 eP4 eP3 eP2 eP1
  ring

end EffectiveQuantumNumbersOfAFrozen
